import Mathlib

/-!
# Threshold voltage of a floating-gate cell with interpoly leakage

A floating-gate cell is programmed with its control gate at vv (also w) and all other electrodes at 0 V. Constant capacitances: cc between the gates, ct in total for the floating gate, which has charge qq and potential v. At read, the threshold V obeys qq = ct·vs − cc·V − kk, with vs the fixed floating-gate potential and kk the other electrodes' constant term.

Tunnel and interpoly layers have thicknesses p and q, area ratio ss (interpoly/tunnel), uniform fields x and y, and currents aa·x²·exp(−bb/x) and ab·y²·exp(−cb/y); aa and ab are area times emission coefficient. ga and gb are the derivatives of the logarithmic currents by their own fields.

For asperities, x is the average interpoly field, aa (full area times coefficient) and bb describe local emission, and only an area fraction ff conducts, at field gam·x.
-/

open Real

namespace ThresholdVoltageOfAFloatingGate

/-- The floating-gate potential (cc/ct)·vv + qq/ct, inserted into the capacitive charge balance, gives back the charge qq. -/
theorem floating_gate_potential_satisfies_charge_balance (cc ct qq vv : ℝ) (hcc : 0 < cc) (hct : 0 < ct) (hqq : 0 < qq) (hvv : 0 < vv) :
    ct * (cc / ct * vv + qq / ct) - cc * vv = qq := by
  field_simp
  ring

/-- The threshold voltage with charge qq on the floating gate minus the threshold voltage without charge is −qq/cc. -/
theorem threshold_shift_eq_neg_charge_div_coupling_capacitance (cc ct qq vs kk : ℝ) (hcc : 0 < cc) (hct : 0 < ct) (hqq : 0 < qq) (hvs : 0 < vs)
    (hkk : 0 < kk) :
    (ct * vs - kk - qq) / cc - (ct * vs - kk) / cc = (-qq) / cc := by
  ring

/-- The derivative of the logarithm of a layer's current with respect to its field x is 2/x + bb/x². -/
theorem deriv_log_current_wrt_field (x bb aa : ℝ) (hx : 0 < x) (hbb : 0 < bb) (haa : 0 < aa) :
    deriv (fun x ↦ log (aa * x ^ 2 * exp ((-bb) / x))) x = 2 / x + bb / x ^ 2 := by
  have hder : HasDerivAt (fun x ↦ log (aa * x ^ 2 * exp ((-bb) / x))) _ x :=
    ((((hasDerivAt_id' _).fun_pow 2).const_mul aa).fun_mul ((hasDerivAt_const _ (-bb)).fun_div (hasDerivAt_id' _) (by positivity)).exp).log (by positivity)
  rw [hder.deriv]
  field_simp
  ring

/-- At fixed control-gate voltage, the derivative of tunnel current minus interpoly current with respect to the floating-gate potential v is a sum over the two layers. Each term is the layer's current times its logarithmic field derivative, divided by its thickness. -/
theorem deriv_current_difference_wrt_floating_gate_potential (p q bb cb aa ab v w : ℝ) (hp : 0 < p) (hq : 0 < q) (hbb : 0 < bb) (hcb : 0 < cb)
    (haa : 0 < aa) (hab : 0 < ab) (hv : 0 < v) (hw : 0 < w) (hne : w - v ≠ 0)
    (hne1 : (w - v) ^ 2 ≠ 0) :
    deriv (fun v ↦ aa * (v / p) ^ 2 * exp ((-bb) * p / v) - ab * ((w - v) / q) ^ 2 * exp ((-cb) * q / (w - v))) v = aa * (v / p) ^ 2 * exp ((-bb) * p / v) * (2 * p / v + bb * p ^ 2 / v ^ 2) / p + ab * ((w - v) / q) ^ 2 * exp ((-cb) * q / (w - v)) * (2 * q / (w - v) + cb * q ^ 2 / (w - v) ^ 2) / q := by
  have hder : HasDerivAt (fun v ↦ aa * (v / p) ^ 2 * exp ((-bb) * p / v) - ab * ((w - v) / q) ^ 2 * exp ((-cb) * q / (w - v))) _ v :=
    (((((hasDerivAt_id' _).div_const p).fun_pow 2).const_mul aa).fun_mul ((hasDerivAt_const _ ((-bb) * p)).fun_div (hasDerivAt_id' _) (by positivity)).exp).fun_sub ((((((hasDerivAt_id' _).const_sub w).div_const q).fun_pow 2).const_mul ab).fun_mul ((hasDerivAt_const _ ((-cb) * q)).fun_div ((hasDerivAt_id' _).const_sub w) hne).exp)
  rw [hder.deriv]
  grind

/-- The ratio p·gb/(q·ga), with the logarithmic derivatives written out, equals the ratio of tunnel-layer to interpoly-layer voltage times (2 + cb/y)/(2 + bb/x). -/
theorem step_division_ratio_eq_voltage_ratio_mul_field_factors (x y p q bb cb : ℝ) (hx : 0 < x) (hy : 0 < y) (hp : 0 < p) (hq : 0 < q) (hbb : 0 < bb)
    (hcb : 0 < cb) :
    p * (2 / y + cb / y ^ 2) / (q * (2 / x + bb / x ^ 2)) = p * x / (q * y) * (2 + cb / y) / (2 + bb / x) := by
  field_simp

/-- The interpoly current from asperities has the form of the original current law in the average field x, with aa replaced by ff·gam²·aa and bb replaced by bb/gam. -/
theorem asperity_current_eq_current_law_with_rescaled_coefficients (x bb aa gam ff : ℝ) (hx : 0 < x) (hbb : 0 < bb) (haa : 0 < aa) (hgam : 0 < gam)
    (hff : 0 < ff) :
    ff * aa * (gam * x) ^ 2 * exp ((-bb) / (gam * x)) = ff * gam ^ 2 * aa * x ^ 2 * exp ((-(bb / gam)) / x) := by
  ring

/-- With the coupling ratio cc/ct = ss·p/(ss·p + q), the residual slope 1 − (ct/cc)·p·gb/(p·gb + q·ga) equals q·(ss·ga − gb)/(ss·(p·gb + q·ga)). -/
theorem residual_slope_for_parallel_plate_coupling (p q ss ga gb : ℝ) (hp : 0 < p) (hq : 0 < q) (hss : 0 < ss) (hga : 0 < ga) (hgb : 0 < gb) :
    1 - (ss * p + q) / (ss * p) * p * gb / (p * gb + q * ga) = q * (ss * ga - gb) / (ss * (p * gb + q * ga)) := by
  field_simp
  ring

end ThresholdVoltageOfAFloatingGate
